import Mathlib

/-!
# Pole factors of the dynamically screened Bethe–Salpeter kernel and screening in the Hubbard dimer

In the Tamm–Dancoff Bethe–Salpeter equation (ħ = 1), assume one-pole Green's functions, a screened interaction W with discrete poles, and pair amplitudes with the free pair's frequency shape. A screening mode of energy Om0 contributes to the dynamical kernel an amplitude product times the pole factor 1/(d1−Om0) + 1/(d2−Om0); in W at frequency w, its factor is 1/(w−Om0) − 1/(w+Om0). Here d1 and d2 are the detunings Om−(e_b−e_i) and Om−(e_a−e_j), where Om is the excitation energy and e denotes quasiparticle energies of occupied (i, j) and empty (a, b) orbitals. In the derivative theorem alone, d1 and d2 are instead the pair energies e_b−e_i and e_a−e_j.

For the two-electron Hubbard dimer, screened in the random-phase approximation, Ds is the Hartree–Fock gap, Ks the exchange integral (ia|ia), and Π = 4·Ds/(w²−Ds²) the scalar factor of the polarisation, spin included. Om0, Ds and Ks are positive; all denominators are assumed nonzero.
-/

open Real

namespace PoleFactorsOfTheDynamicallyScreened

/-- When both detunings vanish, a mode's pole factor in the dynamical kernel equals its factor in W at zero frequency. -/
theorem kernel_pole_factor_at_zero_detuning_is_static (Om0 : ℝ) (hOm0 : 0 < Om0) (hne : 0 - Om0 ≠ 0) (hne1 : 0 + Om0 ≠ 0) :
    1 / (0 - Om0) + 1 / (0 - Om0) = 1 / (0 - Om0) - 1 / (0 + Om0) := by
  ring

/-- For detunings d1 and d2, a mode's pole factor in the dynamical kernel minus its static value −2/Om0 equals −[d1/(Om0−d1) + d2/(Om0−d2)]/Om0. -/
theorem dynamical_minus_static_pole_factor (d1 d2 Om0 : ℝ) (hOm0 : 0 < Om0) (hne : d1 - Om0 ≠ 0) (hne1 : d2 - Om0 ≠ 0)
    (hne2 : Om0 - d1 ≠ 0) (hne3 : Om0 - d2 ≠ 0) :
    1 / (d1 - Om0) + 1 / (d2 - Om0) + 2 / Om0 = (-(d1 / (Om0 - d1) + d2 / (Om0 - d2))) / Om0 := by
  field_simp
  ring

/-- With d1 and d2 the pair energies, the derivative of a mode's pole factor in the kernel with respect to the excitation energy Om is −[1/(Om−d1−Om0)² + 1/(Om−d2−Om0)²]. -/
theorem kernel_pole_factor_energy_derivative (Om d1 d2 Om0 : ℝ) (hOm0 : 0 < Om0) (hne : Om - d1 - Om0 ≠ 0) (hne1 : Om - d2 - Om0 ≠ 0)
    (hne2 : (Om - d1 - Om0) ^ 2 ≠ 0) (hne3 : (Om - d2 - Om0) ^ 2 ≠ 0) :
    deriv (fun Om ↦ 1 / (Om - d1 - Om0) + 1 / (Om - d2 - Om0)) Om = -(1 / (Om - d1 - Om0) ^ 2 + 1 / (Om - d2 - Om0) ^ 2) := by
  have hder : HasDerivAt (fun Om ↦ 1 / (Om - d1 - Om0) + 1 / (Om - d2 - Om0)) _ Om :=
    ((hasDerivAt_const _ 1).fun_div (((hasDerivAt_id' _).sub_const d1).sub_const Om0) hne).fun_add ((hasDerivAt_const _ 1).fun_div (((hasDerivAt_id' _).sub_const d2).sub_const Om0) hne1)
  rw [hder.deriv]
  ring

/-- The dimer's random-phase factor Π/(1−Ks·Π) equals 4·Ds/(w²−Ds·(Ds+4·Ks)). It has the form of Π, with the squared gap in the denominator replaced by Ds·(Ds+4·Ks). -/
theorem dimer_rpa_polarisation_closed_form (w Ds Ks : ℝ) (hDs : 0 < Ds) (hKs : 0 < Ks)
    (hne : 1 - Ks * 4 * Ds / (w ^ 2 - Ds ^ 2) ≠ 0) (hne1 : w ^ 2 - Ds ^ 2 ≠ 0)
    (hne2 : w ^ 2 - Ds * (Ds + 4 * Ks) ≠ 0) :
    4 * Ds / (w ^ 2 - Ds ^ 2) / (1 - Ks * 4 * Ds / (w ^ 2 - Ds ^ 2)) = 4 * Ds / (w ^ 2 - Ds * (Ds + 4 * Ks)) := by
  grind

/-- The dimer's screening factor 4·Ds/(w²−Om0²) splits into simple poles at w = Om0 and w = −Om0, with residues 2·Ds/Om0 and −2·Ds/Om0 respectively. -/
theorem dimer_screening_factor_partial_fractions (w Om0 Ds : ℝ) (hOm0 : 0 < Om0) (hDs : 0 < Ds) (hne : w ^ 2 - Om0 ^ 2 ≠ 0)
    (hne1 : w - Om0 ≠ 0) (hne2 : w + Om0 ≠ 0) :
    4 * Ds / (w ^ 2 - Om0 ^ 2) = 2 * Ds / Om0 * (1 / (w - Om0) - 1 / (w + Om0)) := by
  field_simp
  ring

end PoleFactorsOfTheDynamicallyScreened
